import Mathlib

/-!
# Bond stretching and the magnetic response of a six-electron π ring

Six independent π electrons occupy a regular planar ring with a fixed number of sites and nearest-neighbour hopping β, in a weak uniform magnetic field normal to the ring. In London's approximation, with bond length x, the π magnetisability ξ is proportional to βx⁴ and the induced ring current I is proportional to βx². The hopping is assumed to vary as exp(−x/y), where y is its decay length. Up to factors independent of x, which drop out of a logarithmic derivative, |ξ| is then x⁴ exp(−x/y) and |I| is x² exp(−x/y). These forms are the premises of the theorems. Both x and y are positive, log is the natural logarithm, and x times the derivative with respect to x is the derivative with respect to ln x.
-/

open Real

namespace BondStretchingAndTheMagneticResponse

/-- The logarithmic derivative of x⁴ exp(−x/y), the bond-length dependence of the magnetisability's magnitude, is d ln|ξ| / d ln x = 4 − x/y. -/
theorem magnetisability_log_derivative_in_bond_length (x y : ℝ) (hx : 0 < x) (hy : 0 < y) :
    x * deriv (fun x ↦ log (x ^ 4 * exp ((-x) / y))) x = 4 - x / y := by
  have hder : HasDerivAt (fun x ↦ log (x ^ 4 * exp ((-x) / y))) _ x :=
    (((hasDerivAt_id' _).fun_pow 4).fun_mul ((hasDerivAt_id' _).fun_neg.div_const y).exp).log (by positivity)
  rw [hder.deriv]
  field_simp
  ring

/-- The logarithmic derivative of x² exp(−x/y), the bond-length dependence of the ring current's magnitude, is d ln|I| / d ln x = 2 − x/y. -/
theorem ring_current_log_derivative_in_bond_length (x y : ℝ) (hx : 0 < x) (hy : 0 < y) :
    x * deriv (fun x ↦ log (x ^ 2 * exp ((-x) / y))) x = 2 - x / y := by
  have hder : HasDerivAt (fun x ↦ log (x ^ 2 * exp ((-x) / y))) _ x :=
    (((hasDerivAt_id' _).fun_pow 2).fun_mul ((hasDerivAt_id' _).fun_neg.div_const y).exp).log (by positivity)
  rw [hder.deriv]
  field_simp
  ring

end BondStretchingAndTheMagneticResponse
